import Mathlib

/-!
# Uniformizing the two channel momenta in electron–hydrogen scattering

An electron scatters from a hydrogen atom with a fixed nucleus, in a model with two s-wave channels: channel 1 is e⁻ + H(1s) and channel 2 is e⁻ + H(n = 2). With electron mass m, excitation energy Δ and energy E measured from the first threshold, the channel momenta (wave numbers) obey k₁² = 2mE/ħ² and k₂² = k₁² − D², where D = √(2mΔ)/ħ > 0 is the threshold wave number. The signs of k₁ and k₂ can be chosen independently, which gives four sheets of the energy surface. One dimensionless variable x unfolds them through k₁ = (D/2)(x + 1/x) and k₂ = (D/2)(x − 1/x). In the theorems x is real and positive, and ka and kb stand for k₁ and k₂, with these two expressions taken as hypotheses.
-/

open Real

namespace UniformizingTheTwoChannelMomentaIn

/-- For x > 0, the channel momenta ka = (D/2)(x + 1/x) and kb = (D/2)(x − 1/x) satisfy the threshold relation ka² − kb² = D². -/
theorem parametrized_momenta_satisfy_threshold_relation (D x ka kb : ℝ) (hD : 0 < D) (hx : 0 < x) (eka : ka = D / 2 * (x + 1 / x))
    (ekb : kb = D / 2 * (x - 1 / x)) :
    ka ^ 2 - kb ^ 2 = D ^ 2 := by
  subst ekb eka
  field_simp
  ring

/-- For x > 0, replacing x by −1/x turns the channel 1 momentum ka into −ka. -/
theorem negative_inversion_reverses_first_momentum (D x ka : ℝ) (hD : 0 < D) (hx : 0 < x) (hne : (-1) / x ≠ 0)
    (eka : ka = D / 2 * (x + 1 / x)) :
    D / 2 * ((-1) / x + 1 / ((-1) / x)) = -ka := by
  subst eka
  field_simp
  ring

/-- For x > 0, replacing x by −1/x leaves the channel 2 momentum kb unchanged. -/
theorem negative_inversion_preserves_second_momentum (D x kb : ℝ) (hD : 0 < D) (hx : 0 < x) (hne : (-1) / x ≠ 0)
    (ekb : kb = D / 2 * (x - 1 / x)) :
    D / 2 * ((-1) / x - 1 / ((-1) / x)) = kb := by
  subst ekb
  field_simp
  ring

/-- For x > 0, replacing x by 1/x turns the channel 2 momentum kb into −kb. -/
theorem inversion_reverses_second_momentum (D x kb : ℝ) (hD : 0 < D) (hx : 0 < x) (ekb : kb = D / 2 * (x - 1 / x)) :
    D / 2 * (1 / x - 1 / (1 / x)) = -kb := by
  subst ekb
  field_simp
  ring

end UniformizingTheTwoChannelMomentaIn
